import Mathlib

/-!
# Field enhancement of boron diffusion in silicon

Boron, a fully ionised acceptor of concentration C, diffuses isothermally in one dimension in silicon, with constant diffusivity D obeying the Einstein relation. Electrons and holes follow equilibrium Boltzmann statistics with intrinsic concentration nᵢ; N is a uniform, immobile donor background. The theorems use c = C/(2nᵢ) and b = N/(2nᵢ), and take the following expressions as given.

With electrostatic potential ψ, elementary charge q and w = −qψ/(k_BT), the built-in field multiplies the Fickian flux −D·∂C/∂x by h = 1 + c·dw/dc. Local charge neutrality gives w = arsinh(c−b). For a profile C ∝ exp(−x/L), away from the surface, Poisson's equation gives w = arsinh(c−b) + δ²w₁ + …, where w₁ = c/(1+(c−b)²) − c²(c−b)/(1+(c−b)²)², δ = λ/L, λ² = εk_BT/(2q²nᵢ) and ε is the permittivity. The metallurgical junction lies at c = b.
-/

open Real

namespace FieldEnhancementOfBoronDiffusionIn

/-- Under local neutrality without a donor background, w = arsinh c, the enhancement factor h = 1 + c·dw/dc equals 1 + c/√(1 + c²) for c > 0. -/
theorem enhancement_factor_without_background (c : ℝ) (hc : 0 < c) :
    1 + c * deriv (fun c ↦ arsinh c) c = 1 + c / √(1 + c ^ 2) := by
  have hder : HasDerivAt (fun c ↦ arsinh c) _ c :=
    (hasDerivAt_id' _).arsinh
  rw [hder.deriv]
  ring

/-- Under local neutrality with a donor background b > 0, w = arsinh(c − b), the enhancement factor h = 1 + c·dw/dc equals 1 + c/√(1 + (c − b)²) for c > 0. -/
theorem enhancement_factor_with_donor_background (c b : ℝ) (hc : 0 < c) (hb : 0 < b) (hne : √(1 + (c - b) ^ 2) ≠ 0) :
    1 + c * deriv (fun c ↦ arsinh (c - b)) c = 1 + c / √(1 + (c - b) ^ 2) := by
  have hder : HasDerivAt (fun c ↦ arsinh (c - b)) _ c :=
    ((hasDerivAt_id' _).sub_const b).arsinh
  rw [hder.deriv]
  ring

/-- For c > 0 and b > 0, the field term under local neutrality, h − 1 = c/√(1 + (c − b)²), has the derivative (1 + b² − bc)/(√(1 + (c − b)²))³ with respect to c. -/
theorem field_term_derivative_in_concentration (c b : ℝ) (hc : 0 < c) (hb : 0 < b) (hne : √(1 + (c - b) ^ 2) ≠ 0)
    (hne1 : (√(1 + (c - b) ^ 2)) ^ 3 ≠ 0) :
    deriv (fun c ↦ c / √(1 + (c - b) ^ 2)) c = (1 + b ^ 2 - b * c) / (√(1 + (c - b) ^ 2)) ^ 3 := by
  have hder : HasDerivAt (fun c ↦ c / √(1 + (c - b) ^ 2)) _ c :=
    (hasDerivAt_id' _).fun_div (((((hasDerivAt_id' _).sub_const b).fun_pow 2).const_add 1).sqrt (by positivity)) hne
  rw [hder.deriv]
  field_simp
  rw [Real.sq_sqrt (by positivity)]
  ring

/-- At the metallurgical junction c = b > 0, the quantity c·dw₁/dc, which is the coefficient of δ² in h for the exponential profile, equals b(1 − b²). -/
theorem screening_correction_coefficient_at_junction (b : ℝ) (hb : 0 < b) (hne : 1 + (b - b) ^ 2 ≠ 0) (hne1 : (1 + (b - b) ^ 2) ^ 2 ≠ 0) :
    b * deriv (fun c ↦ c / (1 + (c - b) ^ 2) - c ^ 2 * (c - b) / (1 + (c - b) ^ 2) ^ 2) b = b * (1 - b ^ 2) := by
  have hder : HasDerivAt (fun c ↦ c / (1 + (c - b) ^ 2) - c ^ 2 * (c - b) / (1 + (c - b) ^ 2) ^ 2) _ b :=
    ((hasDerivAt_id' _).fun_div ((((hasDerivAt_id' _).sub_const b).fun_pow 2).const_add 1) (by positivity)).fun_sub ((((hasDerivAt_id' _).fun_pow 2).fun_mul ((hasDerivAt_id' _).sub_const b)).fun_div (((((hasDerivAt_id' _).sub_const b).fun_pow 2).const_add 1).fun_pow 2) (by positivity))
  rw [hder.deriv]
  ring

end FieldEnhancementOfBoronDiffusionIn
